import Mathlib

/-!
# Hadronic vacuum polarisation in a lepton's magnetic anomaly: two algebraic steps

Hadronic vacuum polarisation contributes to the anomalous magnetic moment of a lepton of mass m (ħ = c = 1). The vacuum polarisation function Π(q²) is a dispersion integral of 1/(q² − s), weighted with the hadronic spectral density, where s is the squared hadronic invariant mass. Fixing the electric charge at q² = 0 replaces Π(q²) by Π(q²) − Π(0), which adds 1/s to this factor. The symbol qq stands for Q² = −q², positive for spacelike photon momentum q, so 1/(q² − s) = −1/(qq + s).

A neutral vector of mass √s, coupling to the lepton like the photon, contributes (α/π)K to the anomaly, where α is the fine-structure constant and K = ∫₀¹ dx x²(1 − x)/(x² + (1 − x)t) is the kernel. Here x is a Feynman parameter and t = s/m².
-/

open Real

namespace HadronicVacuumPolarisationInALepton

/-- For s > 0 and qq = −q² > 0, the factor −1/(qq + s) in the dispersion integral for the vacuum polarisation function, plus the subtraction term 1/s, equals qq/(s(qq + s)). -/
theorem subtracted_dispersion_factor_at_spacelike_momentum (s qq : ℝ) (hs : 0 < s) (hqq : 0 < qq) :
    (-1) / (qq + s) + 1 / s = qq / (s * (qq + s)) := by
  field_simp
  ring

/-- For x > 0, t > 0 and nonzero denominators, x²/t minus the integrand of the kernel K equals x⁴/(t(x² + (1 − x)t)). -/
theorem kernel_integrand_deficit_from_x_sq_div_t (x t : ℝ) (hx : 0 < x) (ht : 0 < t) (hne : x ^ 2 + (1 - x) * t ≠ 0)
    (hne1 : t * (x ^ 2 + (1 - x) * t) ≠ 0) :
    x ^ 2 / t - x ^ 2 * (1 - x) / (x ^ 2 + (1 - x) * t) = x ^ 4 / (t * (x ^ 2 + (1 - x) * t)) := by
  grind

end HadronicVacuumPolarisationInALepton
